import Mathlib

/-!
# Weight correction to the camber rate of a sintering bilayer disc

A sintering disc of two bonded, linearly viscous layers, momentarily flat, rests by its rim on a frictionless setter. The lower layer 1 shrinks faster, doming it against its weight. The thin-plate velocity profile is assumed.

x1, x2 are layer thicknesses, y1, y2 uniaxial viscosities, msym, nsym their respective ratios (layer 1 over 2), Hsym the total thickness, esym the effective viscosity, zref the viscosity-weighted mean height above the bottom, nus the common viscous Poisson ratio, Dsym the free strain rate difference (layer 2 minus 1), psym the weight per area. Jform is the viscosity's second moment about zref, Qsym an auxiliary polynomial, Bsym the viscous bending rigidity. ksym, kform denote the weightless curvature rate, Gsym, Gform the relative weight correction. vsym is the upward velocity at radius r; khA, khB are camber rates, 2·(centre velocity)/radius², for disc radii a, b.
-/

open Real

namespace WeightCorrectionToTheCamberRate

/-- The effective viscosity, defined by 1/esym = Hsym/(y1·x1) + Hsym/(y2·x2), equals y2·msym·nsym/((1 + msym)(1 + msym·nsym)). -/
theorem effective_viscosity_in_layer_ratios (x1 x2 y1 y2 Hsym esym msym nsym : ℝ) (hx1 : 0 < x1) (hx2 : 0 < x2) (hy1 : 0 < y1)
    (hy2 : 0 < y2) (eHsym : Hsym = x1 + x2)
    (eesym : esym = 1 / (Hsym / (y1 * x1) + Hsym / (y2 * x2))) (emsym : msym = x1 / x2)
    (ensym : nsym = y1 / y2) :
    esym = y2 * msym * nsym / ((1 + msym) * (1 + msym * nsym)) := by
  subst ensym emsym eesym eHsym
  field_simp
  ring

/-- The midplane of layer 1 lies a distance esym·Hsym²/(2·y1·x1) below the reference plane at height zref. -/
theorem lower_midplane_distance_below_reference_plane (x1 x2 y1 y2 Hsym esym zref : ℝ) (hx1 : 0 < x1) (hx2 : 0 < x2) (hy1 : 0 < y1)
    (hy2 : 0 < y2) (eHsym : Hsym = x1 + x2)
    (eesym : esym = 1 / (Hsym / (y1 * x1) + Hsym / (y2 * x2)))
    (ezref : zref = (y1 * x1 ^ 2 / 2 + y2 * x2 * (x1 + x2 / 2)) / (y1 * x1 + y2 * x2)) :
    zref - x1 / 2 = esym * Hsym ^ 2 / (2 * y1 * x1) := by
  subst ezref eesym eHsym
  field_simp
  ring

/-- The midplane of layer 2 lies a distance esym·Hsym²/(2·y2·x2) above the reference plane at height zref. -/
theorem upper_midplane_distance_above_reference_plane (x1 x2 y1 y2 Hsym esym zref : ℝ) (hx1 : 0 < x1) (hx2 : 0 < x2) (hy1 : 0 < y1)
    (hy2 : 0 < y2) (eHsym : Hsym = x1 + x2)
    (eesym : esym = 1 / (Hsym / (y1 * x1) + Hsym / (y2 * x2)))
    (ezref : zref = (y1 * x1 ^ 2 / 2 + y2 * x2 * (x1 + x2 / 2)) / (y1 * x1 + y2 * x2)) :
    x1 + x2 / 2 - zref = esym * Hsym ^ 2 / (2 * y2 * x2) := by
  subst ezref eesym eHsym
  field_simp
  ring

/-- For the given velocity profile, the camber rate of a disc of radius a is the weightless rate times 1 − Gsym, where Gsym = (5 + nus)·psym·a²/(32(1 + nus)·Bsym·ksym). -/
theorem camber_rate_reduced_by_weight (a psym Bsym ksym nus Gsym khA : ℝ) (ha : 0 < a) (hpsym : 0 < psym) (hBsym : 0 < Bsym)
    (hksym : 0 < ksym) (hnus : 0 < nus)
    (eGsym : Gsym = (5 + nus) * psym * a ^ 2 / (32 * (1 + nus) * Bsym * ksym))
    (ekhA : khA = 2 * ((a ^ 2 - 0 ^ 2) / 2 * (ksym - psym / (32 * Bsym) * ((5 + nus) / (1 + nus) * a ^ 2 - 0 ^ 2))) / a ^ 2) :
    khA = ksym * (1 - Gsym) := by
  subst ekhA eGsym
  field_simp
  ring

/-- With the bending rigidity Jform/(1 − nus²) and the bilayer formulas for Jform and kform inserted, the weight correction equals (5 + nus)(1 − nus)/16 times the ratio of the load psym to the mismatch stress esym·Dsym, times the squared aspect ratio (a/Hsym)². -/
theorem weight_correction_from_load_ratio_and_aspect_ratio (x1 x2 y1 y2 Dsym a psym nus Hsym esym Gform msym nsym Qsym Jform kform : ℝ)
    (hx1 : 0 < x1) (hx2 : 0 < x2) (hy1 : 0 < y1) (hy2 : 0 < y2) (hDsym : 0 < Dsym)
    (ha : 0 < a) (hpsym : 0 < psym) (hnus : 0 < nus)
    (hne : 32 * (1 + nus) * (Jform / (1 - nus ^ 2)) * kform ≠ 0) (hne1 : 1 - nus ^ 2 ≠ 0)
    (eHsym : Hsym = x1 + x2) (eesym : esym = 1 / (Hsym / (y1 * x1) + Hsym / (y2 * x2)))
    (eGform : Gform = (5 + nus) * (1 - nus) / 16 * psym / (esym * Dsym) * (a / Hsym) ^ 2)
    (emsym : msym = x1 / x2) (ensym : nsym = y1 / y2)
    (eQsym : Qsym = msym ^ 4 * nsym ^ 2 + 2 * msym * nsym * (2 * msym ^ 2 + 3 * msym + 2) + 1)
    (eJform : Jform = y2 * x2 ^ 3 * Qsym / (12 * (1 + msym * nsym)))
    (ekform : kform = 6 * msym * nsym * (1 + msym) ^ 2 * Dsym / (Hsym * Qsym)) :
    (5 + nus) * psym * a ^ 2 / (32 * (1 + nus) * (Jform / (1 - nus ^ 2)) * kform) = Gform := by
  subst ekform eJform eQsym ensym emsym eGform eesym eHsym
  field_simp
  ring

/-- The given velocity profile equals the weightless profile ksym·(a² − r²)/2 times the factor 1 − Gsym + Gsym·((1 + nus)/(5 + nus))·r²/a². -/
theorem velocity_profile_in_terms_of_weight_correction (r a psym Bsym ksym nus Gsym vsym : ℝ) (hr : 0 < r) (ha : 0 < a) (hpsym : 0 < psym)
    (hBsym : 0 < Bsym) (hksym : 0 < ksym) (hnus : 0 < nus)
    (eGsym : Gsym = (5 + nus) * psym * a ^ 2 / (32 * (1 + nus) * Bsym * ksym))
    (evsym : vsym = (a ^ 2 - r ^ 2) / 2 * (ksym - psym / (32 * Bsym) * ((5 + nus) / (1 + nus) * a ^ 2 - r ^ 2))) :
    vsym = ksym * (a ^ 2 - r ^ 2) / 2 * (1 - Gsym + Gsym * (1 + nus) / (5 + nus) * r ^ 2 / a ^ 2) := by
  subst evsym eGsym
  field_simp
  ring

/-- For two discs of the same laminate with different radii a and b, each following the given velocity profile, the combination (b²·khA − a²·khB)/(b² − a²) of their camber rates equals the weightless curvature rate. -/
theorem weightless_rate_from_two_disc_radii (a b psym Bsym ksym nus khA khB : ℝ) (ha : 0 < a) (hb : 0 < b) (hpsym : 0 < psym)
    (hBsym : 0 < Bsym) (hksym : 0 < ksym) (hnus : 0 < nus) (hne : b ^ 2 - a ^ 2 ≠ 0)
    (ekhA : khA = 2 * ((a ^ 2 - 0 ^ 2) / 2 * (ksym - psym / (32 * Bsym) * ((5 + nus) / (1 + nus) * a ^ 2 - 0 ^ 2))) / a ^ 2)
    (ekhB : khB = 2 * ((b ^ 2 - 0 ^ 2) / 2 * (ksym - psym / (32 * Bsym) * ((5 + nus) / (1 + nus) * b ^ 2 - 0 ^ 2))) / b ^ 2) :
    (b ^ 2 * khA - a ^ 2 * khB) / (b ^ 2 - a ^ 2) = ksym := by
  subst ekhB ekhA
  field_simp
  ring

end WeightCorrectionToTheCamberRate
